import Mathlib

/-!
# Threshold-voltage spread from random acceptors and dose variation

A transistor with gate area A and oxide capacitance per area C_ox has Poisson-distributed acceptors of uniform mean density N0. The surface potential ψ_s at threshold is fixed, and the depletion layer has a sharp edge at depth W. With body permittivity κ_s ε₀ and elementary charge e, put p0 = κ_s ε₀ ψ_s/e. Then W = √(2·p0/N0), and the depletion layer holds N0·W = √(2·p0·N0) acceptors per area, on average mu1 = N0·A·W under the gate.

To first order, an acceptor at depth x raises the threshold by (1 − x/W)·e/(A·C_ox). A relative dose deviation δ, with zero mean and standard deviation r, scales the density by 1 + δ. At given δ, the acceptor count weighted by 1 − x/W is taken to have mean mu1·(1 + δ)/2 and variance mu1·(1 + δ)/3.
-/

open Real

namespace ThresholdVoltageSpreadFromRandomAcceptors

/-- At fixed surface potential, N0 times the derivative with respect to N0 of the depletion-layer acceptor number per area, √(2·p0·N0), equals half that number. -/
theorem depletion_acceptors_per_area_relative_sensitivity_is_half (N0 p0 : ℝ) (hN0 : 0 < N0) (hp0 : 0 < p0) :
    N0 * deriv (fun N0 ↦ √(2 * p0 * N0)) N0 = √(2 * p0 * N0) / 2 := by
  have hder : HasDerivAt (fun N0 ↦ √(2 * p0 * N0)) _ N0 :=
    ((hasDerivAt_id' _).const_mul (2 * p0)).sqrt (by positivity)
  rw [hder.deriv]
  grind

/-- For two equally likely dose deviations δ = +r and δ = −r, the averaged second moment of the weighted acceptor count minus its squared mean (mu1/2)² equals the random-dopant term mu1/3 plus the dose term mu1²·r²/4. -/
theorem two_point_dose_variance_is_counting_plus_dose_term (mu1 r : ℝ) (hmu1 : 0 < mu1) (hr : 0 < r) :
    (mu1 * (1 + r) / 3 + (mu1 * (1 + r) / 2) ^ 2 + (mu1 * (1 - r) / 3 + (mu1 * (1 - r) / 2) ^ 2)) / 2 - (mu1 / 2) ^ 2 = mu1 / 3 + mu1 ^ 2 * r ^ 2 / 4 := by
  ring

end ThresholdVoltageSpreadFromRandomAcceptors
